import Mathlib

/-!
# Momentum balance between electrons and ions in a current-carrying conductor

A neutral conductor contains fixed ions and electrons of mass ms and charge −es, with es > 0. Forces and velocities are components along the current direction. Interaction energies depend only on coordinate differences. Two one-dimensional, dimensionless examples are used, with x and xb the coordinates of two electrons and X1 that of an ion.

A uniform electric field Ef is switched on at time t = 0, with the electrons' drift velocity vt initially zero. In a kinetic model, to first order in the field, the electrons scatter elastically off the ions with momentum relaxation time ts, and all the momentum they lose goes to the ions. Per conduction electron, the ions feel the direct force es·Ef (by neutrality) and the electron-wind force ms·vt/ts.
-/

open Real

namespace MomentumBalanceBetweenElectronsAndIons

/-- For the example electron–ion potential −1/(1 + (x − X1)²), the force on the ion, which is minus the derivative with respect to X1, equals the derivative with respect to the electron coordinate x. -/
theorem force_on_ion_eq_electron_gradient_for_example_potential (x X1 : ℝ) (hne : 1 + (x - X1) ^ 2 ≠ 0) :
    -deriv (fun X1 ↦ (-1) / (1 + (x - X1) ^ 2)) X1 = deriv (fun x ↦ (-1) / (1 + (x - X1) ^ 2)) x := by
  have hder1 : HasDerivAt (fun X1 ↦ (-1) / (1 + (x - X1) ^ 2)) _ X1 :=
    (hasDerivAt_const _ (-1)).fun_div ((((hasDerivAt_id' _).const_sub x).fun_pow 2).const_add 1) hne
  have hder2 : HasDerivAt (fun x ↦ (-1) / (1 + (x - X1) ^ 2)) _ x :=
    (hasDerivAt_const _ (-1)).fun_div ((((hasDerivAt_id' _).sub_const X1).fun_pow 2).const_add 1) hne
  rw [hder1.deriv, hder2.deriv]
  ring

/-- For the example repulsion 1/√(1 + (x − xb)²), the derivatives with respect to x and xb are opposite, so the forces on the two electrons cancel. -/
theorem electron_pair_forces_opposite_for_example_repulsion (x xb : ℝ) (hne : √(1 + (x - xb) ^ 2) ≠ 0) :
    deriv (fun x ↦ 1 / √(1 + (x - xb) ^ 2)) x = -deriv (fun xb ↦ 1 / √(1 + (x - xb) ^ 2)) xb := by
  have hder1 : HasDerivAt (fun x ↦ 1 / √(1 + (x - xb) ^ 2)) _ x :=
    (hasDerivAt_const _ 1).fun_div (((((hasDerivAt_id' _).sub_const xb).fun_pow 2).const_add 1).sqrt (by positivity)) hne
  have hder2 : HasDerivAt (fun xb ↦ 1 / √(1 + (x - xb) ^ 2)) _ xb :=
    (hasDerivAt_const _ 1).fun_div (((((hasDerivAt_id' _).const_sub x).fun_pow 2).const_add 1).sqrt (by positivity)) hne
  rw [hder1.deriv, hder2.deriv]
  ring

/-- The drift velocity vt = −(es·Ef·ts/ms)(1 − exp(−t/ts)) satisfies the equation of motion ms·dvt/dt = −es·Ef − ms·vt/ts. -/
theorem drift_velocity_satisfies_relaxation_equation (t Ef ms es ts vt : ℝ) (hms : 0 < ms) (hes : 0 < es) (hts : 0 < ts)
    (evt : vt = (-(es * Ef * ts / ms)) * (1 - exp ((-t) / ts))) :
    ms * deriv (fun t ↦ (-(es * Ef * ts / ms)) * (1 - exp ((-t) / ts))) t = (-es) * Ef - ms * vt / ts := by
  subst evt
  have hder : HasDerivAt (fun t ↦ (-(es * Ef * ts / ms)) * (1 - exp ((-t) / ts))) _ t :=
    (((hasDerivAt_id' _).fun_neg.div_const ts).exp.const_sub 1).const_mul (-(es * Ef * ts / ms))
  rw [hder.deriv]
  field_simp
  ring

/-- With the drift velocity vt = −(es·Ef·ts/ms)(1 − exp(−t/ts)), the direct and wind forces on the ions, per conduction electron, add up to es·Ef·exp(−t/ts). -/
theorem direct_plus_wind_force_decays_exponentially (t Ef ms es ts vt : ℝ) (hms : 0 < ms) (hes : 0 < es) (hts : 0 < ts)
    (evt : vt = (-(es * Ef * ts / ms)) * (1 - exp ((-t) / ts))) :
    es * Ef + ms * vt / ts = es * Ef * exp ((-t) / ts) := by
  subst evt
  field_simp
  ring

/-- For the drift velocity −(es·Ef·ts/ms)(1 − exp(−t/ts)), minus the rate of change of the drift momentum per electron equals es·Ef·exp(−t/ts). -/
theorem minus_drift_momentum_rate_decays_exponentially (t Ef ms es ts : ℝ) (hms : 0 < ms) (hes : 0 < es) (hts : 0 < ts) :
    (-ms) * deriv (fun t ↦ (-(es * Ef * ts / ms)) * (1 - exp ((-t) / ts))) t = es * Ef * exp ((-t) / ts) := by
  have hder : HasDerivAt (fun t ↦ (-(es * Ef * ts / ms)) * (1 - exp ((-t) / ts))) _ t :=
    (((hasDerivAt_id' _).fun_neg.div_const ts).exp.const_sub 1).const_mul (-(es * Ef * ts / ms))
  rw [hder.deriv]
  field_simp

end MomentumBalanceBetweenElectronsAndIons
